import Mathlib

/-!
# Midpoint composition gradient from two opposed evaporation cells

An indium cell below x = +ss and a gallium cell below x = −ss coat a flat, stationary substrate at height hh above their mouths. Each is a steady point source, its axis normal to the substrate, emitting per solid angle in proportion to (cos θ)^nn, with θ measured from the axis. Atoms fly straight and stay where they land.

The symbol cc is the In atomic fraction: a variable in the first theorem, its value at the midpoint x = 0 in the second. The ratio cc/(1 − cc) equals the In-to-Ga arrival flux ratio. Differentiating its logarithm with respect to x gives, in this model, the midpoint gradient of the In fraction, G = 2·cc·(1 − cc)·(nn + 3)·ss/(hh² + ss²). The theorems prove one calculus step towards this expression and an algebraic rewriting of it.
-/

open Real

namespace MidpointCompositionGradientFromTwoOpposed

/-- For a positive In fraction cc different from 1, the derivative of log(cc/(1 − cc)) with respect to cc is 1/(cc·(1 − cc)). -/
theorem deriv_log_flux_ratio_wrt_indium_fraction (cc : ℝ) (hcc : 0 < cc) (hne : 1 - cc ≠ 0) (hne1 : cc * (1 - cc) ≠ 0) :
    deriv (fun cc ↦ log (cc / (1 - cc))) cc = 1 / (cc * (1 - cc)) := by
  have hder : HasDerivAt (fun cc ↦ log (cc / (1 - cc))) _ cc :=
    ((hasDerivAt_id' _).fun_div ((hasDerivAt_id' _).const_sub 1) hne).log (by positivity)
  rw [hder.deriv]
  field_simp
  ring

/-- For positive hh, ss, nn and cc, the midpoint gradient expression 2·cc·(1 − cc)·(nn + 3)·ss/(hh² + ss²) equals cc·(1 − cc)·(nn + 3)/hh times the factor 1 − (ss − hh)²/(hh² + ss²). -/
theorem midpoint_gradient_completed_square_form (hh ss nn cc : ℝ) (hhh : 0 < hh) (hss : 0 < ss) (hnn : 0 < nn) (hcc : 0 < cc) :
    2 * cc * (1 - cc) * (nn + 3) * ss / (hh ^ 2 + ss ^ 2) = cc * (1 - cc) * (nn + 3) / hh * (1 - (ss - hh) ^ 2 / (hh ^ 2 + ss ^ 2)) := by
  field_simp
  ring

end MidpointCompositionGradientFromTwoOpposed
